import Mathlib

/-!
# Linear-parabolic law for etching along a buried channel

An etchant diffuses (Fick's law, liquid at rest) along a straight channel with inert walls and dissolves a buried strip by a first-order reaction at the front. Etchant storage in the liquid is neglected (quasi-steady approximation).

Ds is the diffusion coefficient, ks the rate constant, cbs the constant bath concentration, Ns the moles of etchant consumed per volume of solid, x the distance from the mouth, Ls the etched length and ts the time.

The theorems take as given the concentration profile cbs·(1 − ks·x/(Ds + ks·Ls)) and the linear-parabolic law Lsol = (Ds/ks)·(√(1 + 2·ks²·cbs·ts/(Ns·Ds)) − 1) for the etched length at time ts. With scaled time th = ks²·cbs·ts/(Ns·Ds) and scaled length usol = ks·Lsol/Ds, this law reads usol = √(1 + 2·th) − 1. Its short-time form is th (linear law), its long-time form √(2·th) (parabolic law).
-/

open Real

namespace LinearParabolicLawForEtchingAlong

/-- At the mouth of the channel, x = 0, the concentration profile takes the bath value cbs. -/
theorem profile_at_mouth_eq_bath_concentration (Ls Ds ks cbs : ℝ) (hLs : 0 < Ls) (hDs : 0 < Ds) (hks : 0 < ks) (hcbs : 0 < cbs) :
    cbs * (1 - ks * 0 / (Ds + ks * Ls)) = cbs := by
  ring

/-- The diffusive flux of the profile equals the rate of consumption per unit area at the front, which is ks times the concentration at x = Ls. -/
theorem diffusive_flux_eq_consumption_at_front (x Ls Ds ks cbs : ℝ) (hx : 0 < x) (hLs : 0 < Ls) (hDs : 0 < Ds) (hks : 0 < ks)
    (hcbs : 0 < cbs) :
    (-Ds) * deriv (fun x ↦ cbs * (1 - ks * x / (Ds + ks * Ls))) x = ks * (cbs * (1 - ks * Ls / (Ds + ks * Ls))) := by
  have hder : HasDerivAt (fun x ↦ cbs * (1 - ks * x / (Ds + ks * Ls))) _ x :=
    ((((hasDerivAt_id' _).const_mul ks).div_const (Ds + ks * Ls)).const_sub 1).const_mul cbs
  rw [hder.deriv]
  field_simp
  ring

/-- At the etch front, x = Ls, the concentration profile takes the value cbs/(1 + ks·Ls/Ds). -/
theorem concentration_at_front (Ls Ds ks cbs : ℝ) (hLs : 0 < Ls) (hDs : 0 < Ds) (hks : 0 < ks) (hcbs : 0 < cbs) :
    cbs * (1 - ks * Ls / (Ds + ks * Ls)) = cbs / (1 + ks * Ls / Ds) := by
  field_simp
  ring

/-- The diffusive flux of the profile equals the bath concentration divided by the sum of the reaction resistance 1/ks and the diffusion resistance Ls/Ds. -/
theorem flux_eq_bath_concentration_over_series_resistance (x Ls Ds ks cbs : ℝ) (hx : 0 < x) (hLs : 0 < Ls) (hDs : 0 < Ds) (hks : 0 < ks)
    (hcbs : 0 < cbs) :
    (-Ds) * deriv (fun x ↦ cbs * (1 - ks * x / (Ds + ks * Ls))) x = cbs / (1 / ks + Ls / Ds) := by
  have hder : HasDerivAt (fun x ↦ cbs * (1 - ks * x / (Ds + ks * Ls))) _ x :=
    ((((hasDerivAt_id' _).const_mul ks).div_const (Ds + ks * Ls)).const_sub 1).const_mul cbs
  rw [hder.deriv]
  field_simp

/-- At positive times, the etched length Lsol given by the linear-parabolic law grows at the speed (cbs/Ns)/(1/ks + Lsol/Ds). -/
theorem linear_parabolic_law_satisfies_front_equation (Ds ks cbs Ns ts Lsol : ℝ) (hDs : 0 < Ds) (hks : 0 < ks) (hcbs : 0 < cbs) (hNs : 0 < Ns)
    (hts : 0 < ts) (hne : 1 / ks + Lsol / Ds ≠ 0)
    (eLsol : Lsol = Ds / ks * (√(1 + 2 * ks ^ 2 * cbs * ts / (Ns * Ds)) - 1)) :
    deriv (fun ts ↦ Ds / ks * (√(1 + 2 * ks ^ 2 * cbs * ts / (Ns * Ds)) - 1)) ts = cbs / Ns / (1 / ks + Lsol / Ds) := by
  subst eLsol
  have hder : HasDerivAt (fun ts ↦ Ds / ks * (√(1 + 2 * ks ^ 2 * cbs * ts / (Ns * Ds)) - 1)) _ ts :=
    ((((((hasDerivAt_id' _).const_mul (2 * ks ^ 2 * cbs)).div_const (Ns * Ds)).const_add 1).sqrt (by positivity)).sub_const 1).const_mul (Ds / ks)
  rw [hder.deriv]
  grind

/-- At time zero, the linear-parabolic law gives the front the speed ks·cbs/Ns. -/
theorem initial_front_speed (Ds ks cbs Ns : ℝ) (hDs : 0 < Ds) (hks : 0 < ks) (hcbs : 0 < cbs) (hNs : 0 < Ns) :
    deriv (fun ts ↦ Ds / ks * (√(1 + 2 * ks ^ 2 * cbs * ts / (Ns * Ds)) - 1)) 0 = ks * cbs / Ns := by
  have hder : HasDerivAt (fun ts ↦ Ds / ks * (√(1 + 2 * ks ^ 2 * cbs * ts / (Ns * Ds)) - 1)) _ 0 :=
    ((((((hasDerivAt_id' _).const_mul (2 * ks ^ 2 * cbs)).div_const (Ns * Ds)).const_add 1).sqrt (by positivity)).sub_const 1).const_mul (Ds / ks)
  rw [hder.deriv]
  grind

/-- At any positive time, the ratio of the length given by the linear law to that given by the linear-parabolic law is 1 + usol/2. -/
theorem ratio_of_linear_law_to_etched_length (th usol : ℝ) (hth : 0 < th) (hne : usol ≠ 0) (eusol : usol = √(1 + 2 * th) - 1) :
    th / usol = 1 + usol / 2 := by
  subst eusol
  grind

/-- At any positive time, the squared ratio of the length given by the parabolic law to that given by the linear-parabolic law is 1 + 2/usol. -/
theorem squared_ratio_of_parabolic_law_to_etched_length (th usol : ℝ) (hth : 0 < th) (hne : usol ^ 2 ≠ 0) (hne1 : usol ≠ 0)
    (eusol : usol = √(1 + 2 * th) - 1) :
    2 * th / usol ^ 2 = 1 + 2 / usol := by
  subst eusol
  grind

/-- At positive times, the local growth exponent of the linear-parabolic law, (th/usol)·d(usol)/d(th), equals (2 + usol)/(2·(1 + usol)). -/
theorem local_growth_exponent (th usol : ℝ) (hth : 0 < th) (hne : usol ≠ 0) (hne1 : 2 * (1 + usol) ≠ 0)
    (eusol : usol = √(1 + 2 * th) - 1) :
    th * deriv (fun th ↦ √(1 + 2 * th) - 1) th / usol = (2 + usol) / (2 * (1 + usol)) := by
  subst eusol
  have hder : HasDerivAt (fun th ↦ √(1 + 2 * th) - 1) _ th :=
    ((((hasDerivAt_id' _).const_mul 2).const_add 1).sqrt (by positivity)).sub_const 1
  rw [hder.deriv]
  grind

/-- At positive times, the local growth exponent (th/usol)·d(usol)/d(th) equals the parabolic value 1/2 plus 1/(2·(1 + usol)). -/
theorem local_growth_exponent_eq_half_plus_excess (th usol : ℝ) (hth : 0 < th) (hne : usol ≠ 0) (hne1 : 2 * (1 + usol) ≠ 0)
    (eusol : usol = √(1 + 2 * th) - 1) :
    th * deriv (fun th ↦ √(1 + 2 * th) - 1) th / usol = 1 / 2 + 1 / (2 * (1 + usol)) := by
  subst eusol
  have hder : HasDerivAt (fun th ↦ √(1 + 2 * th) - 1) _ th :=
    ((((hasDerivAt_id' _).const_mul 2).const_add 1).sqrt (by positivity)).sub_const 1
  rw [hder.deriv]
  grind

end LinearParabolicLawForEtchingAlong
